import Mathlib

/-!
# Germanium pickup by hydrogen chloride: algebra of the excess-hydrogen approximation

Hydrogen (inlet partial pressure P₀) and HCl (inlet partial pressure p) flow over pure, surplus germanium: Ge(s) + 2 HCl ⇌ GeCl₂ + H₂, with equilibrium constant K. The gases are ideal, at uniform temperature and total pressure. The inlet carries no germanium, and GeCl₂ is the only germanium-bearing gas.

The symbols are u = Kp/P₀, s0 = √(1 + 8u), w = s0 − 1, and z, the GeCl₂ partial pressure divided by p. Equilibrium requires u(1 − 2z)² − z = (p/P₀)z². Assuming excess hydrogen, that is, holding the H₂ pressure at P₀, replaces the right side by zero; y0 = (s0 − 1)/(2(s0 + 1)) is the resulting equilibrium value of z. The hydrogen produced lowers this value, to first order in p/P₀ at fixed u, by the fraction (p/(2P₀))·w/((w + 1)(w + 2)).
-/

open Real

namespace GermaniumPickupByHydrogenChlorideAlgebra

/-- For u > 0, the scaled GeCl₂ pressure with excess hydrogen, y0 = (s0 − 1)/(2(s0 + 1)), can also be written as (1 + 4u − s0)/(8u). -/
theorem excess_hydrogen_pickup_closed_forms_agree (u s0 y0 : ℝ) (hu : 0 < u) (es0 : s0 = √(1 + 8 * u))
    (ey0 : y0 = (s0 - 1) / (2 * (s0 + 1))) :
    y0 = (1 + 4 * u - s0) / (8 * u) := by
  subst ey0 es0
  grind

/-- For u > 0 and z > 0, the left side of the equilibrium condition, u(1 − 2z)² − z, equals exactly s0·(y0 − z) + 4u·(y0 − z)², where y0 − z is the loss in scaled GeCl₂ pressure from its excess-hydrogen value. -/
theorem equilibrium_expression_expanded_about_excess_hydrogen_pickup (u z s0 y0 : ℝ) (hu : 0 < u) (hz : 0 < z) (es0 : s0 = √(1 + 8 * u))
    (ey0 : y0 = (s0 - 1) / (2 * (s0 + 1))) :
    u * (1 - 2 * z) ^ 2 - z = s0 * (y0 - z) + 4 * u * (y0 - z) ^ 2 := by
  subst ey0 es0
  grind

/-- For w > 0, the quantity (w + 1)(w + 2)/w, the reciprocal of the factor multiplying p/(2P₀) in the relative first-order loss of GeCl₂ pressure, equals w + 2/w + 3. -/
theorem reciprocal_first_order_loss_factor_as_sum (w : ℝ) (hw : 0 < w) :
    (w + 1) * (w + 2) / w = w + 2 / w + 3 := by
  field_simp
  ring

end GermaniumPickupByHydrogenChlorideAlgebra
